import Mathlib

/-!
# Optimum anneal temperature for collecting chromium from a silicon wafer

A silicon wafer (thickness W) is annealed at constant temperature T so that a p⁺ back layer (thickness a) collects its chromium. Cr is dilute, uniform in each region, conserved, and initially all in the wafer. The flux is v(N − Nₐ/S), with wafer and layer concentrations N and Nₐ, segregation coefficient S = S₀exp(bH), transfer velocity v = v₀exp(−bQ), and b = 1/(k_BT). H and Q are positive energies.

Here s is the anneal time, k = v/W the transfer rate, Rr = W/(aS), and thsym the fraction left in the wafer. For small Rr this fraction is approximated by f = Rr + exp(−x), where x = k·s. Further, A = W/(aS₀), B = v₀s/W and eta = H/Q. At an interior minimum of f over temperature, the optimum condition holds: x − (1 − eta)·ln x = eta·ln B − ln(eta·A).
-/

open Real

namespace OptimumAnnealTemperatureForCollectingChromium

/-- The fraction left in the wafer, thsym = (Rr + exp(−(1 + Rr)·k·s))/(1 + Rr), satisfies the rate equation d(thsym)/ds = −k·(thsym − Rr·(1 − thsym)). -/
theorem remaining_fraction_satisfies_rate_equation (k s Rr thsym : ℝ) (hk : 0 < k) (hs : 0 < s) (hRr : 0 < Rr)
    (ethsym : thsym = (Rr + exp ((-(1 + Rr)) * k * s)) / (1 + Rr)) :
    deriv (fun s ↦ (Rr + exp ((-(1 + Rr)) * k * s)) / (1 + Rr)) s = (-k) * (thsym - Rr * (1 - thsym)) := by
  subst ethsym
  have hder : HasDerivAt (fun s ↦ (Rr + exp ((-(1 + Rr)) * k * s)) / (1 + Rr)) _ s :=
    (((hasDerivAt_id' _).const_mul ((-(1 + Rr)) * k)).exp.const_add Rr).div_const (1 + Rr)
  rw [hder.deriv]
  field_simp
  ring

/-- At fixed anneal time, the derivative of the approximate remaining fraction f = Rr + exp(−x) with respect to b is −H·Rr + Q·x·exp(−x), where Rr = A·exp(−bH) and x = B·exp(−bQ). -/
theorem approximate_fraction_deriv_inverse_temperature (b H Q A B : ℝ) (hb : 0 < b) (hH : 0 < H) (hQ : 0 < Q) (hA : 0 < A) (hB : 0 < B) :
    deriv (fun b ↦ A * exp ((-b) * H) + exp ((-B) * exp ((-b) * Q))) b = (-H) * A * exp ((-b) * H) + Q * B * exp ((-b) * Q) * exp ((-B) * exp ((-b) * Q)) := by
  have hder : HasDerivAt (fun b ↦ A * exp ((-b) * H) + exp ((-B) * exp ((-b) * Q))) _ b :=
    (((hasDerivAt_id' _).fun_neg.mul_const H).exp.const_mul A).fun_add (((hasDerivAt_id' _).fun_neg.mul_const Q).exp.const_mul (-B)).exp
  rw [hder.deriv]
  ring

/-- For positive x and eta, the left side of the optimum condition, x − (1 − eta)·ln x, has derivative (x + eta − 1)/x with respect to x. -/
theorem optimum_condition_left_side_deriv (x eta : ℝ) (hx : 0 < x) (heta : 0 < eta) :
    deriv (fun x ↦ x - (1 - eta) * log x) x = (x + eta - 1) / x := by
  have hder : HasDerivAt (fun x ↦ x - (1 - eta) * log x) _ x :=
    (hasDerivAt_id' _).fun_sub (((hasDerivAt_id' _).log (by positivity)).const_mul (1 - eta))
  rw [hder.deriv]
  field_simp
  ring

/-- The expression eta/(x + eta − 1) − 1, which in the model represents d ln k/d ln s along the optimum, equals −(x − 1)/(x + eta − 1) when the denominator is nonzero. -/
theorem optimum_rate_log_slope_simplification (x eta : ℝ) (hx : 0 < x) (heta : 0 < eta) (hne : x + eta - 1 ≠ 0) :
    eta / (x + eta - 1) - 1 = (-(x - 1)) / (x + eta - 1) := by
  field_simp
  ring

end OptimumAnnealTemperatureForCollectingChromium
